import Mathlib

/-!
# Crack-line geometry and stress intensity in a brittle plate

Two cracks in linear elastic, brittle material are considered, each normal to a uniform tension. The first is a central crack of length 2a in an infinite plate. Here a is the half-length and rr is the distance ahead of the crack tip, measured along the crack line, so that a + rr is the distance from the crack centre. The stress on this line contains the square root of (a + rr)² − a².

The second is a surface crack, long along the face and shallow compared with the thickness of the die. Here a is the depth from the surface to the crack tip, sg is the tension, and Yg is the dimensionless geometry factor, which does not depend on the depth. The stress intensity factor is K = Yg · sg · √(π a).
-/

open Real

namespace CrackLineGeometryAndStressIntensity

/-- For a point at distance rr ahead of the tip of a central crack, the squared distance from the crack centre minus the squared half-length a equals rr (2a + rr). -/
theorem sq_centre_distance_sub_sq_half_length (a rr : ℝ) (ha : 0 < a) (hrr : 0 < rr) :
    (a + rr) ^ 2 - a ^ 2 = rr * (2 * a + rr) := by
  ring

/-- At fixed tension and geometry factor, the derivative of the stress intensity factor K with respect to the crack depth a is K / (2a). -/
theorem deriv_stress_intensity_factor_wrt_depth (sg a Yg : ℝ) (hsg : 0 < sg) (ha : 0 < a) (hYg : 0 < Yg) :
    deriv (fun a ↦ Yg * sg * √(π * a)) a = Yg * sg * √(π * a) / (2 * a) := by
  have hder : HasDerivAt (fun a ↦ Yg * sg * √(π * a)) _ a :=
    (((hasDerivAt_id' _).const_mul π).sqrt (by positivity)).const_mul (Yg * sg)
  rw [hder.deriv]
  grind

end CrackLineGeometryAndStressIntensity
